# The Pulay term in the Hartree-Fock energy gradient

Let $h(t)$, $S(t)$ and $C(t)$ be the one-electron Hamiltonian, overlap matrix and coefficients of the occupied spin orbitals in a finite real basis, differentiable at $t_0$, with $h$ and $S$ symmetric there. Let the two-electron integrals be fixed, with eightfold symmetry. If $C^TSC=1$ near $t_0$ and the Hartree-Fock equations $FC=SC\varepsilon$ hold at $t_0$, with $F$ the Fock matrix and $\varepsilon$ the diagonal matrix of orbital energies, then the electronic energy $E$, without nuclear repulsion, satisfies

$$\frac{dE}{dt}\Big|_{t_0}=\mathrm{tr}(h'CC^T)-\mathrm{tr}(S'C\varepsilon C^T).$$

The derivative $C'$ does not appear. The second term, called the Pulay term here, comes from the change in the overlap of the basis functions. Pulay forces in the wider sense also include the effect of moving basis functions on the differentiated integrals, which here is part of $h'$.

## Energy and mean field

The orbitals are spin orbitals, with density matrix $D=CC^T$. Write $g_{ijkl}=(ij|kl)$ for the two-electron integrals and

$$G(D)_{ij}=\sum_{kl}D_{kl}\,[(ij|kl)-(ik|jl)],\qquad F=h+G(D),$$

$$E[h,g](D)=\mathrm{tr}(hD)+\tfrac12\mathrm{tr}(G(D)D).$$

## The gradient when all integrals move

The general theorem, `hartreeFock_gradient`, lets $g$ depend on $t$ and replaces $\varepsilon$ by any matrix $e$ with $FC=SCe$:

$$\frac{dE}{dt}\Big|_{t_0}=E[h',g'](D)-\mathrm{tr}(S'CeC^T).$$

In Lean, `n` indexes basis functions and `m` occupied orbitals. `HasEntryDerivAt` means differentiability entry by entry, and `∀ᶠ t in 𝓝 t0` means "for all $t$ near $t_0$". The condition `hR` expresses self-consistency: the energy is stationary under orbital changes that preserve orthonormality. It is needed only at $t_0$, and a minimum is not required.

The differentiability of $C(t)$ is assumed, not derived. Nuclear repulsion is absent from $E$ and adds its own derivative. When $t$ is a nuclear coordinate, this is the electronic part of one component of the gradient used in geometry optimisation at the Hartree-Fock level.

## Eliminating the orbital response

Renaming $i\leftrightarrow l$, $j\leftrightarrow k$ and using $(ij|kl)=(lk|ji)$ gives, for any matrix $X$,

$$\mathrm{tr}(G(D)X)=\sum_{ijkl}D_{kl}X_{ji}[(ij|kl)-(ik|jl)]=\mathrm{tr}(G(X)D).$$

The product rule produces $\tfrac12\mathrm{tr}(G(D')D)+\tfrac12\mathrm{tr}(G(D)D')=\mathrm{tr}(G(D)D')$, hence

$$\frac{dE}{dt}=E[h',g'](D)+\mathrm{tr}(FD'),\qquad D'=C'C^T+CC'^T.$$

The Fock matrix is thus the derivative of the energy with respect to the density.

Since $C^TFC=C^TSCe=e$ and $F$ is symmetric, so is $e$. Transposing $FC=SCe$ gives $C^TF=eC^TS$, and therefore

$$\mathrm{tr}(FD')=\mathrm{tr}\big(e\,(C^TSC'+C'^TSC)\big).$$

Differentiating $C^TSC=1$ gives $C'^TSC+C^TS'C+C^TSC'=0$, so the trace equals $-\mathrm{tr}(eC^TS'C)=-\mathrm{tr}(S'CeC^T)$. For fixed integrals $g'=0$, and $E[h',0](D)=\mathrm{tr}(h'D)$.

## One basis function, and orbitals that are not self-consistent

With one basis function and one electron, $S=s>0$ and $C=s^{-1/2}$. Coulomb and exchange cancel, so $E=e=h/s$. The formula gives $h'/s-s'h/s^2$, the quotient rule.

Without $FC=SCe$ the formula can fail. Take $g=0$, $S=1$, the constant $h=\begin{pmatrix}0&1\\1&0\end{pmatrix}$ and $C=(\cos t,\sin t)^T$. Then $E=\sin 2t$ has derivative $2$ at $t=0$, while $h'=S'=0$ makes the right-hand side zero for every $e$.

## The Lean file

```lean
import Mathlib

open Matrix Topology

namespace HartreeFockPulay

noncomputable section

variable {n m p : Type*} [Fintype n] [Fintype m] [Fintype p]

/-- The matrix function `A` has derivative `A'` at `t0`, entry by entry. -/
def HasEntryDerivAt (A : ℝ → Matrix n m ℝ) (A' : Matrix n m ℝ) (t0 : ℝ) : Prop :=
  ∀ i j, HasDerivAt (fun t => A t i j) (A' i j) t0

/-- Eightfold symmetry of real two-electron integrals `g i j k l = (ij|kl)`,
given by its two generating exchanges of indices. -/
structure EightfoldSymm (g : n → n → n → n → ℝ) : Prop where
  swap : ∀ i j k l, g i j k l = g j i k l
  pair : ∀ i j k l, g i j k l = g k l i j

/-- The mean field of the density matrix `D`: Coulomb minus exchange, in spin orbitals. -/
def meanField (g : n → n → n → n → ℝ) (D : Matrix n n ℝ) : Matrix n n ℝ :=
  Matrix.of fun i j => ∑ k, ∑ l, D k l * (g i j k l - g i k j l)

/-- The Fock matrix: one-electron Hamiltonian plus mean field. -/
def fock (h : Matrix n n ℝ) (g : n → n → n → n → ℝ) (D : Matrix n n ℝ) : Matrix n n ℝ :=
  h + meanField g D

/-- The Hartree-Fock energy as a functional of the integrals and the density matrix. -/
def energy (h : Matrix n n ℝ) (g : n → n → n → n → ℝ) (D : Matrix n n ℝ) : ℝ :=
  trace (h * D) + 1 / 2 * trace (meanField g D * D)

omit [Fintype n] in
/-- Two-electron integrals are unchanged when their four indices are read backwards. -/
theorem EightfoldSymm.reverse {g : n → n → n → n → ℝ} (hg : EightfoldSymm g)
    (i j k l : n) : g i j k l = g l k j i :=
  calc g i j k l = g k l i j := hg.pair _ _ _ _
    _ = g l k i j := hg.swap _ _ _ _
    _ = g i j l k := hg.pair _ _ _ _
    _ = g j i l k := hg.swap _ _ _ _
    _ = g l k j i := hg.pair _ _ _ _

/-- The interaction of a density `D` with the mean field of `X` equals that of `X`
with the mean field of `D`. -/
theorem trace_meanField_comm {g : n → n → n → n → ℝ} (hg : EightfoldSymm g)
    (D X : Matrix n n ℝ) :
    trace (meanField g D * X) = trace (meanField g X * D) := by
  -- a fourfold sum may be taken with its indices in reverse order
  have rev : ∀ f : n → n → n → n → ℝ,
      ∑ i, ∑ j, ∑ k, ∑ l, f i j k l = ∑ i, ∑ j, ∑ k, ∑ l, f l k j i := by
    intro f
    let e : n × n × n × n ≃ n × n × n × n :=
      ⟨fun q => (q.2.2.2, q.2.2.1, q.2.1, q.1), fun q => (q.2.2.2, q.2.2.1, q.2.1, q.1),
        fun _ => rfl, fun _ => rfl⟩
    have key := Equiv.sum_comp e (fun q => f q.1 q.2.1 q.2.2.1 q.2.2.2)
    simp only [Fintype.sum_prod_type] at key
    exact key.symm
  simp only [Matrix.trace, Matrix.diag_apply, Matrix.mul_apply, meanField, Matrix.of_apply,
    Finset.sum_mul]
  refine (rev _).trans ?_
  refine Finset.sum_congr rfl fun i _ => Finset.sum_congr rfl fun j _ =>
    Finset.sum_congr rfl fun k _ => Finset.sum_congr rfl fun l _ => ?_
  rw [hg.reverse l k j i, hg.reverse l j k i]
  ring

/-- The Fock matrix built from a symmetric Hamiltonian and a symmetric density is symmetric. -/
theorem fock_transpose {h D : Matrix n n ℝ} {g : n → n → n → n → ℝ}
    (hg : EightfoldSymm g) (hh : hᵀ = h) (hD : Dᵀ = D) :
    (fock h g D)ᵀ = fock h g D := by
  have hG : (meanField g D)ᵀ = meanField g D := by
    ext i j
    simp only [Matrix.transpose_apply, meanField, Matrix.of_apply]
    refine Finset.sum_comm.trans ?_
    refine Finset.sum_congr rfl fun k _ => Finset.sum_congr rfl fun l _ => ?_
    have hd : D l k = D k l := congrFun (congrFun hD k) l
    rw [hd, hg.reverse j i l k, hg.pair k l i j, hg.pair j l i k]
  rw [fock, Matrix.transpose_add, hh, hG]

omit [Fintype n] [Fintype p] in
/-- Product rule for matrix functions. -/
theorem HasEntryDerivAt.mul {A : ℝ → Matrix n m ℝ} {B : ℝ → Matrix m p ℝ}
    {A' : Matrix n m ℝ} {B' : Matrix m p ℝ} {t0 : ℝ}
    (hA : HasEntryDerivAt A A' t0) (hB : HasEntryDerivAt B B' t0) :
    HasEntryDerivAt (fun t => A t * B t) (A' * B t0 + A t0 * B') t0 := by
  intro i j
  have hd := HasDerivAt.fun_sum
    (fun k (_ : k ∈ (Finset.univ : Finset m)) => (hA i k).fun_mul (hB k j))
  simpa only [Matrix.mul_apply, Matrix.add_apply, Finset.sum_add_distrib] using hd

/-- The Fock matrix as derivative: the energy changes through the integrals at fixed density,
plus the trace of the Fock matrix with the change of the density. -/
theorem hasDerivAt_energy {h D : ℝ → Matrix n n ℝ} {g : ℝ → n → n → n → n → ℝ}
    {h' D' : Matrix n n ℝ} {g' : n → n → n → n → ℝ} {t0 : ℝ}
    (hs : EightfoldSymm (g t0)) (hh : HasEntryDerivAt h h' t0)
    (hg : ∀ i j k l, HasDerivAt (fun t => g t i j k l) (g' i j k l) t0)
    (hD : HasEntryDerivAt D D' t0) :
    HasDerivAt (fun t => energy (h t) (g t) (D t))
      (energy h' g' (D t0) + trace (fock (h t0) (g t0) (D t0) * D')) t0 := by
  have tr : ∀ {A : ℝ → Matrix n n ℝ} {A' : Matrix n n ℝ}, HasEntryDerivAt A A' t0 →
      HasDerivAt (fun t => trace (A t)) (trace A') t0 := by
    intro A A' hA
    have hd := HasDerivAt.fun_sum (fun i (_ : i ∈ (Finset.univ : Finset n)) => hA i i)
    simpa only [Matrix.trace, Matrix.diag_apply] using hd
  -- the mean field is linear in the integrals and in the density
  have hG : HasEntryDerivAt (fun t => meanField (g t) (D t))
      (meanField g' (D t0) + meanField (g t0) D') t0 := by
    intro i j
    have hd := HasDerivAt.fun_sum (fun k (_ : k ∈ (Finset.univ : Finset n)) =>
      HasDerivAt.fun_sum (fun l (_ : l ∈ (Finset.univ : Finset n)) =>
        (hD k l).fun_mul ((hg i j k l).fun_sub (hg i k j l))))
    refine hd.congr_deriv ?_
    simp only [Matrix.add_apply, meanField, Matrix.of_apply, ← Finset.sum_add_distrib]
    refine Finset.sum_congr rfl fun k _ => Finset.sum_congr rfl fun l _ => ?_
    ring
  have hE := (tr (hh.mul hD)).fun_add ((tr (hG.mul hD)).const_mul (1 / 2 : ℝ))
  refine hE.congr_deriv ?_
  have sym := trace_meanField_comm hs (D t0) D'
  simp only [energy, fock, Matrix.add_mul, Matrix.trace_add]
  linear_combination (-(1 / 2 : ℝ)) * sym

/-- For orbitals that solve `F C = S C e`, the orbital response in `tr (F D')` is replaced
by the change of the overlap matrix. -/
theorem trace_fock_response [DecidableEq m] {F S S' : Matrix n n ℝ} {C C' : Matrix n m ℝ}
    {e : Matrix m m ℝ} (hF : Fᵀ = F) (hS : Sᵀ = S) (hN : Cᵀ * S * C = 1)
    (hN' : C'ᵀ * S * C + Cᵀ * S' * C + Cᵀ * S * C' = 0) (hR : F * C = S * C * e) :
    trace (F * (C' * Cᵀ + C * C'ᵀ)) = -trace (S' * (C * e * Cᵀ)) := by
  -- the multipliers are the Fock matrix in the orbital basis, hence symmetric
  have h1 : Cᵀ * (F * C) = e := by
    calc Cᵀ * (F * C) = (Cᵀ * S * C) * e := by rw [hR]; simp only [Matrix.mul_assoc]
      _ = e := by rw [hN, Matrix.one_mul]
  have he : eᵀ = e := by
    rw [← h1]
    simp only [Matrix.transpose_mul, Matrix.transpose_transpose, hF, Matrix.mul_assoc]
  have hL : Cᵀ * F = e * (Cᵀ * S) := by
    have h2 := congrArg Matrix.transpose hR
    simpa only [Matrix.transpose_mul, hF, hS, he] using h2
  have t1 : trace (F * (C' * Cᵀ)) = trace (e * (Cᵀ * S * C')) := by
    calc trace (F * (C' * Cᵀ)) = trace ((F * C') * Cᵀ) := by rw [Matrix.mul_assoc]
      _ = trace (Cᵀ * (F * C')) := Matrix.trace_mul_comm _ _
      _ = trace ((Cᵀ * F) * C') := by rw [Matrix.mul_assoc]
      _ = _ := by rw [hL]; simp only [Matrix.mul_assoc]
  have t2 : trace (F * (C * C'ᵀ)) = trace (e * (C'ᵀ * S * C)) := by
    calc trace (F * (C * C'ᵀ)) = trace ((F * C) * C'ᵀ) := by rw [Matrix.mul_assoc]
      _ = trace ((S * C) * (e * C'ᵀ)) := by rw [hR]; simp only [Matrix.mul_assoc]
      _ = trace ((e * C'ᵀ) * (S * C)) := Matrix.trace_mul_comm _ _
      _ = _ := by simp only [Matrix.mul_assoc]
  have t3 : trace (S' * (C * e * Cᵀ)) = trace (e * (Cᵀ * S' * C)) := by
    calc trace (S' * (C * e * Cᵀ)) = trace ((S' * C) * (e * Cᵀ)) := by
          simp only [Matrix.mul_assoc]
      _ = trace ((e * Cᵀ) * (S' * C)) := Matrix.trace_mul_comm _ _
      _ = _ := by simp only [Matrix.mul_assoc]
  have h3 := congrArg (fun X => trace (e * X)) hN'
  simp only [Matrix.mul_add, Matrix.trace_add, Matrix.mul_zero, Matrix.trace_zero] at h3
  rw [Matrix.mul_add, Matrix.trace_add, t1, t2, t3]
  linarith

/-- Hartree-Fock energy gradient: the energy functional of the differentiated integrals at
fixed density, minus the Pulay term `tr (S' C e Cᵀ)`. -/
theorem hartreeFock_gradient [DecidableEq m] {h S : ℝ → Matrix n n ℝ}
    {g : ℝ → n → n → n → n → ℝ} {C : ℝ → Matrix n m ℝ} {h' S' : Matrix n n ℝ}
    {g' : n → n → n → n → ℝ} {C' : Matrix n m ℝ} {e : Matrix m m ℝ} {t0 : ℝ}
    (hs : EightfoldSymm (g t0)) (hsymm : (h t0)ᵀ = h t0) (Ssymm : (S t0)ᵀ = S t0)
    (hh : HasEntryDerivAt h h' t0) (hS : HasEntryDerivAt S S' t0)
    (hg : ∀ i j k l, HasDerivAt (fun t => g t i j k l) (g' i j k l) t0)
    (hC : HasEntryDerivAt C C' t0)
    (hN : ∀ᶠ t in 𝓝 t0, (C t)ᵀ * S t * C t = 1)
    (hR : fock (h t0) (g t0) (C t0 * (C t0)ᵀ) * C t0 = S t0 * C t0 * e) :
    HasDerivAt (fun t => energy (h t) (g t) (C t * (C t)ᵀ))
      (energy h' g' (C t0 * (C t0)ᵀ) - trace (S' * (C t0 * e * (C t0)ᵀ))) t0 := by
  have hCt : HasEntryDerivAt (fun t => (C t)ᵀ) C'ᵀ t0 := fun i j => hC j i
  -- differentiate the orthonormality condition
  have hN' : C'ᵀ * S t0 * C t0 + (C t0)ᵀ * S' * C t0 + (C t0)ᵀ * S t0 * C' = 0 := by
    rw [← Matrix.add_mul]
    ext i j
    have hc : HasDerivAt (fun t => ((C t)ᵀ * S t * C t) i j) 0 t0 :=
      (hasDerivAt_const t0 ((1 : Matrix m m ℝ) i j)).congr_of_eventuallyEq
        (hN.mono fun t ht => by simp only [ht])
    exact (((hCt.mul hS).mul hC) i j).unique hc
  have hF := fock_transpose (D := C t0 * (C t0)ᵀ) hs hsymm
    (by rw [Matrix.transpose_mul, Matrix.transpose_transpose])
  refine (hasDerivAt_energy hs hh hg (hC.mul hCt)).congr_deriv ?_
  rw [trace_fock_response hF Ssymm hN.self_of_nhds hN' hR, sub_eq_add_neg]

/-- With fixed two-electron integrals and canonical orbitals of energies `ε`, the energy
derivative is `tr (h' C Cᵀ) - tr (S' C ε Cᵀ)`. -/
theorem gradient_fixed_repulsion [DecidableEq m] {h S : ℝ → Matrix n n ℝ}
    {g : n → n → n → n → ℝ} {C : ℝ → Matrix n m ℝ} {h' S' : Matrix n n ℝ}
    {C' : Matrix n m ℝ} {ε : m → ℝ} {t0 : ℝ}
    (hs : EightfoldSymm g) (hsymm : (h t0)ᵀ = h t0) (Ssymm : (S t0)ᵀ = S t0)
    (hh : HasEntryDerivAt h h' t0) (hS : HasEntryDerivAt S S' t0)
    (hC : HasEntryDerivAt C C' t0)
    (hN : ∀ᶠ t in 𝓝 t0, (C t)ᵀ * S t * C t = 1)
    (hR : fock (h t0) g (C t0 * (C t0)ᵀ) * C t0 = S t0 * C t0 * diagonal ε) :
    HasDerivAt (fun t => energy (h t) g (C t * (C t)ᵀ))
      (trace (h' * (C t0 * (C t0)ᵀ)) - trace (S' * (C t0 * diagonal ε * (C t0)ᵀ))) t0 := by
  have hd := hartreeFock_gradient (g := fun _ => g) (g' := fun _ _ _ _ => 0) hs hsymm Ssymm
    hh hS (fun i j k l => hasDerivAt_const t0 (g i j k l)) hC hN hR
  have h0 : meanField (fun _ _ _ _ => 0) (C t0 * (C t0)ᵀ) = 0 := by
    ext i j
    simp [meanField]
  refine hd.congr_deriv ?_
  rw [energy, h0, Matrix.zero_mul, Matrix.trace_zero, mul_zero, add_zero]

/-- Model repulsion integrals `(ij|kl) = δ_ij δ_kl` for two basis functions. -/
def modelERI (i j k l : Fin 2) : ℝ :=
  (1 : Matrix (Fin 2) (Fin 2) ℝ) i j * (1 : Matrix (Fin 2) (Fin 2) ℝ) k l

/-- Model overlap matrix `exp (2t) 1`. -/
def modelS (t : ℝ) : Matrix (Fin 2) (Fin 2) ℝ := Real.exp (2 * t) • 1

/-- Model orbital coefficients `exp (-t) 1`. -/
def modelC (t : ℝ) : Matrix (Fin 2) (Fin 2) ℝ := Real.exp (-t) • 1

/-- The model with one-electron Hamiltonian `diag (1, 2)` has symmetric integrals, overlap and
orbitals differentiable at `t = 0`, orthonormality at all `t`, and solves the Hartree-Fock equations
at `t = 0` with orbital energies 2 and 3. -/
theorem gradient_witness :
    EightfoldSymm modelERI ∧ HasEntryDerivAt modelS ((2 : ℝ) • 1) 0 ∧
    HasEntryDerivAt modelC ((-1 : ℝ) • 1) 0 ∧
    (∀ t, (modelC t)ᵀ * modelS t * modelC t = 1) ∧
    fock (diagonal ![1, 2]) modelERI (modelC 0 * (modelC 0)ᵀ) * modelC 0
      = modelS 0 * modelC 0 * diagonal ![2, 3] := by
  refine ⟨⟨?_, ?_⟩, ?_, ?_, ?_, ?_⟩
  · intro i j k l
    fin_cases i <;> fin_cases j <;> simp [modelERI]
  · intro i j k l
    exact mul_comm _ _
  · intro i j
    have hd := ((hasDerivAt_id' (0 : ℝ)).const_mul 2).exp.mul_const
      ((1 : Matrix (Fin 2) (Fin 2) ℝ) i j)
    simpa [modelS] using hd
  · intro i j
    have hd := (hasDerivAt_id' (0 : ℝ)).fun_neg.exp.mul_const
      ((1 : Matrix (Fin 2) (Fin 2) ℝ) i j)
    simpa [modelC] using hd
  · intro t
    have h1 : Real.exp (-t) * Real.exp (2 * t) * Real.exp (-t) = 1 := by
      rw [← Real.exp_add, ← Real.exp_add, show -t + 2 * t + -t = 0 by ring, Real.exp_zero]
    ext i j
    simp only [modelC, modelS, Matrix.transpose_smul, Matrix.transpose_one,
      Matrix.mul_smul, Matrix.mul_one, Matrix.smul_apply, smul_eq_mul]
    linear_combination ((1 : Matrix (Fin 2) (Fin 2) ℝ) i j) * h1
  · have hC : modelC 0 = 1 := by simp [modelC]
    have hS : modelS 0 = 1 := by simp [modelS]
    rw [hC, hS, Matrix.transpose_one, Matrix.mul_one, Matrix.mul_one, Matrix.one_mul]
    ext i j
    fin_cases i <;> fin_cases j <;>
      norm_num [fock, meanField, modelERI, Fin.sum_univ_succ, Matrix.one_apply,
        Matrix.diagonal_apply]

end

end HartreeFockPulay
```

```lean
#print axioms HartreeFockPulay.hartreeFock_gradient
#print axioms HartreeFockPulay.gradient_fixed_repulsion
```

```
'HartreeFockPulay.hartreeFock_gradient' depends on axioms: [propext, Classical.choice, Quot.sound]
'HartreeFockPulay.gradient_fixed_repulsion' depends on axioms: [propext, Classical.choice, Quot.sound]
```

## How the proof follows the derivation

`EightfoldSymm.reverse` derives $(ij|kl)=(lk|ji)$ from the two generating exchanges. `trace_meanField_comm` uses it after reversing the order of a fourfold sum, and `fock_transpose` proves $F^T=F$.

`HasEntryDerivAt.mul` is the matrix product rule. In `hasDerivAt_energy` it yields the raw derivative, and the final `linear_combination` merges the two half-terms by the trace symmetry.

`trace_fock_response` is pure matrix algebra. Its steps `h1`, `he` and `hL` establish $C^TFC=e$, $e^T=e$ and $C^TF=eC^TS$; `t1`, `t2` and `t3` move every trace into the orbital basis, where `linarith` applies the differentiated constraint.

`hartreeFock_gradient` obtains that constraint by computing the derivative of $C^TSC$ twice, by the product rule and as that of a locally constant function, and invoking uniqueness. `gradient_fixed_repulsion` sets $g'=0$ and $e=\varepsilon$.

`gradient_witness` gives a two-orbital example with non-zero repulsion and changing overlap. With its $h=\mathrm{diag}(1,2)$ held constant, $E=3e^{-2t}+e^{-4t}$, whose slope $-10$ at $t=0$ is entirely the Pulay term $-\mathrm{tr}(2\,\mathrm{diag}(2,3))$.
